import Mathlib

/-!
# Stick-slip of a polishing head: initial slip position and derivative of the period factor

A polishing head, a rigid body of mass m (mass), is held sideways by an undamped spring of stiffness k (kap) on a pad moving at constant speed V (vel). The static and kinetic friction forces are constant, and F (frc) is the maximum static force minus the kinetic force. The head alternately sticks and slips. Its position u is measured from the point where the spring balances kinetic friction. With time t counted from break-away and the dimensionless speed r = V√(km)/F, the slip motion is u(t) = (F/k)(cos θ + r sin θ), where θ = t√(k/m). The stick-slip period is √(m/k)·G(r), with the period factor G(r) = 2/r + π + 2 arctan r. The term 2/r comes from sticking and the rest from slipping. These expressions for u and G are taken as given.
-/

open Real

namespace StickSlipOfAPolishingHead

/-- For positive m, k, F and V, the slip motion u(t) takes the value F/k at the moment of break-away, t = 0. -/
theorem slip_position_at_break_away (mass kap frc vel : ℝ) (hmass : 0 < mass) (hkap : 0 < kap) (hfrc : 0 < frc)
    (hvel : 0 < vel) :
    frc / kap * (cos (0 * √(kap / mass)) + vel * √(kap * mass) / frc * sin (0 * √(kap / mass))) = frc / kap := by
  norm_num

/-- For r > 0, the derivative of the period factor G(r) = 2/r + π + 2 arctan r with respect to the dimensionless speed r is −2/(r²(1 + r²)). -/
theorem period_factor_derivative (r : ℝ) (hr : 0 < r) :
    deriv (fun r ↦ 2 / r + π + 2 * arctan r) r = (-2) / (r ^ 2 * (1 + r ^ 2)) := by
  have hder : HasDerivAt (fun r ↦ 2 / r + π + 2 * arctan r) _ r :=
    (((hasDerivAt_const _ 2).fun_div (hasDerivAt_id' _) (by positivity)).add_const π).fun_add ((hasDerivAt_id' _).arctan.const_mul 2)
  rw [hder.deriv]
  field_simp
  ring

end StickSlipOfAPolishingHead
